import Mathlib

/-!
# Oxygen clusters in silicon: rate equations and their Fokker–Planck truncation

Oxygen clusters in silicon gain one atom at rate u>0 and lose one at rate v>0. The rates are time-independent and, except in the last theorem, independent of size n. With cluster densities fₙ, the rate equations have the flux u·fₙ − v·fₙ₊₁. The truncated Fokker–Planck equation has the flux A·f − B·∂f/∂n, with drift A=u−v and diffusion coefficient B=(u+v)/2.

In the two-size relaxation, t is time and z the initial fraction of larger clusters. In the flux decomposition, y=fₙ and z=fₙ₊₁. In the exponential-profile flux, w is the slope of ln f per atom. In the constant-flux solution, w is size, z the flux and t the exponential's amplitude. The last theorem takes the example rates u=exp(w), v=1, with size w equal to ln(u/v); the truncated flux is then A·f − ∂(B·f)/∂w.
-/

open Real

namespace OxygenClustersInSiliconRateEquations

/-- The fraction of larger clusters p(t) = u/(u+v) + (z − u/(u+v))·exp(−(u+v)t) satisfies the two-size rate equation dp/dt = u − (u+v)·p for t > 0 and z > 0. -/
theorem two_size_relaxation_solves_rate_equation (u v z t : ℝ) (hu : 0 < u) (hv : 0 < v) (hz : 0 < z) (ht : 0 < t) :
    deriv (fun t ↦ u / (u + v) + (z - u / (u + v)) * exp ((-(u + v)) * t)) t = u - (u + v) * (u / (u + v) + (z - u / (u + v)) * exp ((-(u + v)) * t)) := by
  have hder : HasDerivAt (fun t ↦ u / (u + v) + (z - u / (u + v)) * exp ((-(u + v)) * t)) _ t :=
    (((hasDerivAt_id' _).const_mul (-(u + v))).exp.const_mul (z - u / (u + v))).const_add (u / (u + v))
  rw [hder.deriv]
  field_simp
  ring

/-- The rate-equation flux u·y − v·z between neighbouring sizes equals the drift A times the mean density (y+z)/2, minus the diffusion coefficient B times the density difference z − y. -/
theorem rate_flux_eq_drift_times_mean_sub_diffusion_times_difference (u v y z : ℝ) (hu : 0 < u) (hv : 0 < v) (hy : 0 < y) (hz : 0 < z) :
    (u - v) * (y + z) / 2 - (u + v) / 2 * (z - y) = u * y - v * z := by
  ring

/-- For an exponential profile of slope w, the rate-equation flux between neighbouring sizes, divided by the profile's value midway between them, equals A·cosh(w/2) − 2B·sinh(w/2). -/
theorem rate_flux_of_exponential_profile (u v w : ℝ) (hu : 0 < u) (hv : 0 < v) :
    u * exp ((-w) / 2) - v * exp (w / 2) = (u - v) * cosh (w / 2) - (u + v) * sinh (w / 2) := by
  simp only [Real.sinh_eq, Real.cosh_eq, Real.tanh_eq_sinh_div_cosh]
  field_simp
  ring

/-- For u ≠ v and positive z and t, the profile f(w) = z/A + t·exp(s·w) with s = 2(u−v)/(u+v) has the truncated flux A·f − B·df/dw = z at every size w. -/
theorem constant_plus_exponential_has_constant_truncated_flux (u v z t w : ℝ) (hu : 0 < u) (hv : 0 < v) (hz : 0 < z) (ht : 0 < t) (hne : u - v ≠ 0) :
    (u - v) * (z / (u - v) + t * exp (2 * (u - v) / (u + v) * w)) - (u + v) / 2 * deriv (fun w ↦ z / (u - v) + t * exp (2 * (u - v) / (u + v) * w)) w = z := by
  have hder : HasDerivAt (fun w ↦ z / (u - v) + t * exp (2 * (u - v) / (u + v) * w)) _ w :=
    (((hasDerivAt_id' _).const_mul (2 * (u - v) / (u + v))).exp.const_mul t).const_add (z / (u - v))
  rw [hder.deriv]
  field_simp
  ring

/-- For the example B(w) = (exp(w)+1)/2, the profile f(w) = cosh⁴(w/2)/B(w) satisfies d(ln f)/dw = 2·tanh(w/2) − d(ln B)/dw, the zero-flux condition of the truncated equation with size-dependent rates. -/
theorem zero_flux_slope_for_example_size_dependent_rates (w : ℝ) :
    deriv (fun w ↦ log ((cosh (w / 2)) ^ 4 / ((exp w + 1) / 2))) w = 2 * tanh (w / 2) - deriv (fun w ↦ log ((exp w + 1) / 2)) w := by
  have hder1 : HasDerivAt (fun w ↦ log ((cosh (w / 2)) ^ 4 / ((exp w + 1) / 2))) _ w :=
    ((((hasDerivAt_id' _).div_const 2).cosh.fun_pow 4).fun_div (((hasDerivAt_id' _).exp.add_const 1).div_const 2) (by positivity)).log (by positivity)
  have hder2 : HasDerivAt (fun w ↦ log ((exp w + 1) / 2)) _ w :=
    (((hasDerivAt_id' _).exp.add_const 1).div_const 2).log (by positivity)
  rw [hder1.deriv, hder2.deriv]
  simp only [Real.sinh_eq, Real.cosh_eq, Real.tanh_eq_sinh_div_cosh]
  field_simp
  ring

end OxygenClustersInSiliconRateEquations
